import Mathlib

/-!
# Unequal bonds of a silicon atom in the Si/SiO₂ transition layer

A silicon atom between silicon and its oxide has four bonds, each either direct (Si–Si) or oxidised (Si–O–Si). The network beyond each bond is a separate branch. The branch ratio is the summed statistical weight of the branch with the bond oxidised, divided by that with the bond direct. It is a for the two bonds towards the silicon and b for the two towards the oxide, and r = b/a.

In the polynomial (1 + a t)²(1 + b t)², t is a counting variable: the coefficient cₙ of tⁿ is the weight factor for n oxygen neighbours, without the atom's own energy penalty. With Nₙ the mean number of atoms with n oxygen neighbours, the population ratio N₁N₃/N₂² contains the bond factor c₁c₃/c₂² = 4r(1 + r)²/(1 + 4r + r²)². For equal bonds, r = 1, this factor is 4/9.
-/

open Real

namespace UnequalBondsOfASiliconAtom

/-- The derivative of the bond polynomial with respect to t at t = 0 is 2(a + b), the weight factor for one oxygen neighbour. -/
theorem deriv_bond_polynomial_at_zero (a b : ℝ) (ha : 0 < a) (hb : 0 < b) :
    deriv (fun t ↦ (1 + a * t) ^ 2 * (1 + b * t) ^ 2) 0 = 2 * (a + b) := by
  have hder : HasDerivAt (fun t ↦ (1 + a * t) ^ 2 * (1 + b * t) ^ 2) _ 0 :=
    ((((hasDerivAt_id' _).const_mul a).const_add 1).fun_pow 2).fun_mul ((((hasDerivAt_id' _).const_mul b).const_add 1).fun_pow 2)
  rw [hder.deriv]
  ring

/-- The equal-bond factor 4/9 minus the bond factor at branch-ratio quotient r equals 4(1 − r)²(1 + r + r²) / (9(1 + 4r + r²)²). -/
theorem equal_bond_factor_sub_unequal_bond_factor (r : ℝ) (hr : 0 < r) :
    4 / 9 - 4 * r * (1 + r) ^ 2 / (1 + 4 * r + r ^ 2) ^ 2 = 4 * (1 - r) ^ 2 * (1 + r + r ^ 2) / (9 * (1 + 4 * r + r ^ 2) ^ 2) := by
  field_simp
  ring

end UnequalBondsOfASiliconAtom
